import Mathlib

/-!
# Elastic barrier for a molecule passing a narrow doorway

A molecule passing through a ring of a silica network is modelled as a rigid sphere of radius r that opens a smaller spherical cavity of undeformed radius a. The surrounding medium is isotropic, with shear modulus G and bulk modulus K, and contact is frictionless.

In linear elasticity, u = B·x + A/x² is the outward radial displacement at undeformed distance x from the cavity centre, with constants A and B, and th is the relative volume change. For an infinite medium, trial displacements d·(a/x)ⁿ with exponent n are compared, where d is the outward displacement of the wall.

For large strains, the medium is an infinite incompressible neo-Hookean solid with the same G. Here L = r/a is the tangential stretch at the fully opened wall, and W is the energy there per undeformed volume.
-/

open Real

namespace ElasticBarrierForAMoleculePassing

/-- The displacement B·x + A/x² has the relative volume change 3B, whatever the distance x from the cavity centre. -/
theorem volume_change_of_radial_field (x A B u th : ℝ) (hx : 0 < x) (hA : 0 < A) (hB : 0 < B) (eu : u = B * x + A / x ^ 2)
    (eth : th = deriv (fun x ↦ B * x + A / x ^ 2) x + 2 * u / x) :
    th = 3 * B := by
  subst eth eu
  have hder : HasDerivAt (fun x ↦ B * x + A / x ^ 2) _ x :=
    ((hasDerivAt_id' _).const_mul B).fun_add ((hasDerivAt_const _ A).fun_div ((hasDerivAt_id' _).fun_pow 2) (by positivity))
  rw [hder.deriv]
  field_simp
  ring

/-- By Hooke's law, the radial stress of the displacement B·x + A/x² is 3KB − 4GA/x³. -/
theorem radial_stress_of_radial_field (x G K A B u th : ℝ) (hx : 0 < x) (hG : 0 < G) (hK : 0 < K) (hA : 0 < A) (hB : 0 < B)
    (eu : u = B * x + A / x ^ 2) (eth : th = deriv (fun x ↦ B * x + A / x ^ 2) x + 2 * u / x) :
    (K - 2 * G / 3) * th + 2 * G * deriv (fun x ↦ B * x + A / x ^ 2) x = 3 * K * B - 4 * G * A / x ^ 3 := by
  subst eth eu
  have hder : HasDerivAt (fun x ↦ B * x + A / x ^ 2) _ x :=
    ((hasDerivAt_id' _).const_mul B).fun_add ((hasDerivAt_const _ A).fun_div ((hasDerivAt_id' _).fun_pow 2) (by positivity))
  rw [hder.deriv]
  field_simp
  ring

/-- The elastic energy density of the displacement B·x + A/x² is the sum of a volume part 9KB²/2 and a shear part 6GA²/x⁶. -/
theorem energy_density_of_radial_field (x G K A B u th : ℝ) (hx : 0 < x) (hG : 0 < G) (hK : 0 < K) (hA : 0 < A) (hB : 0 < B)
    (eu : u = B * x + A / x ^ 2) (eth : th = deriv (fun x ↦ B * x + A / x ^ 2) x + 2 * u / x) :
    K * th ^ 2 / 2 + 2 * G * (deriv (fun x ↦ B * x + A / x ^ 2) x - u / x) ^ 2 / 3 = 9 * K * B ^ 2 / 2 + 6 * G * A ^ 2 / x ^ 6 := by
  subst eth eu
  have hder : HasDerivAt (fun x ↦ B * x + A / x ^ 2) _ x :=
    ((hasDerivAt_id' _).const_mul B).fun_add ((hasDerivAt_const _ A).fun_div ((hasDerivAt_id' _).fun_pow 2) (by positivity))
  rw [hder.deriv]
  field_simp
  ring

/-- The energy expression for the trial displacement with exponent n equals 8πGad² plus a term proportional to (K + 4G/3)(n − 2)²/(2n − 1). -/
theorem trial_field_energy_split (a G K d n : ℝ) (ha : 0 < a) (hG : 0 < G) (hK : 0 < K) (hd : 0 < d) (hn : 0 < n)
    (hne : 2 * n - 1 ≠ 0) :
    4 * π * a * d ^ 2 * (K * (n - 2) ^ 2 / 2 + 2 * G * (n + 1) ^ 2 / 3) / (2 * n - 1) = 8 * π * G * a * d ^ 2 + 2 * π * a * d ^ 2 * (K + 4 * G / 3) * (n - 2) ^ 2 / (2 * n - 1) := by
  grind

/-- The derivative of the linear elastic barrier 8πGa(r − a)² with respect to the cavity radius a, at fixed molecular radius r, is 8πG(r − a)(r − 3a). -/
theorem linear_barrier_deriv_cavity_radius (a G r : ℝ) (ha : 0 < a) (hG : 0 < G) (hr : 0 < r) :
    deriv (fun a ↦ 8 * π * G * a * (r - a) ^ 2) a = 8 * π * G * (r - a) * (r - 3 * a) := by
  have hder : HasDerivAt (fun a ↦ 8 * π * G * a * (r - a) ^ 2) _ a :=
    ((hasDerivAt_id' _).const_mul (8 * π * G)).fun_mul (((hasDerivAt_id' _).const_sub r).fun_pow 2)
  rw [hder.deriv]
  ring

/-- The wall term with W and the evaluated stretch integral, as they stand after integration by parts, combine into a single expression for the neo-Hookean energy in terms of G, a and the wall stretch L. -/
theorem neo_hookean_energy_collected (a G L W : ℝ) (ha : 0 < a) (hG : 0 < G) (hL : 0 < L)
    (eW : W = G * (1 / L ^ 4 + 2 * L ^ 2 - 3) / 2) :
    4 * π * a ^ 3 / 3 * ((L ^ 3 - 1) * G * (5 / 2 - 2 / L - 1 / (2 * L ^ 4)) - W) = 4 * π * G * a ^ 3 * (5 * L ^ 3 / 6 - L ^ 2 + 1 / (2 * L) - 1 / 3) := by
  subst eW
  field_simp
  ring

/-- The neo-Hookean energy equals 8πGa³(L − 1)², the linear elastic barrier, times the factor (5L + 4 + 3/L)/12. -/
theorem neo_hookean_energy_factored (a G L : ℝ) (ha : 0 < a) (hG : 0 < G) (hL : 0 < L) :
    4 * π * G * a ^ 3 * (5 * L ^ 3 / 6 - L ^ 2 + 1 / (2 * L) - 1 / 3) = 8 * π * G * a ^ 3 * (L - 1) ^ 2 * (5 * L + 4 + 3 / L) / 12 := by
  field_simp
  ring

/-- The ratio of the neo-Hookean barrier to the linear one, minus one, equals (L − 1)(5L − 3)/(12L). -/
theorem neo_hookean_factor_sub_one (L : ℝ) (hL : 0 < L) :
    (5 * L + 4 + 3 / L) / 12 - 1 = (L - 1) * (5 * L - 3) / (12 * L) := by
  field_simp
  ring

/-- The derivative of the neo-Hookean barrier with respect to the cavity radius a, at fixed molecular radius r, is −4πG(r − a)(r² + ra + 2a²)/r. -/
theorem neo_hookean_barrier_deriv_cavity_radius (a G r : ℝ) (ha : 0 < a) (hG : 0 < G) (hr : 0 < r) :
    deriv (fun a ↦ 8 * π * G * a * (r - a) ^ 2 * (5 * r / a + 4 + 3 * a / r) / 12) a = (-4) * π * G * (r - a) * (r ^ 2 + r * a + 2 * a ^ 2) / r := by
  have hder : HasDerivAt (fun a ↦ 8 * π * G * a * (r - a) ^ 2 * (5 * r / a + 4 + 3 * a / r) / 12) _ a :=
    ((((hasDerivAt_id' _).const_mul (8 * π * G)).fun_mul (((hasDerivAt_id' _).const_sub r).fun_pow 2)).fun_mul ((((hasDerivAt_const _ (5 * r)).fun_div (hasDerivAt_id' _) (by positivity)).add_const 4).fun_add (((hasDerivAt_id' _).const_mul 3).div_const r))).div_const 12
  rw [hder.deriv]
  field_simp
  ring

end ElasticBarrierForAMoleculePassing
